import Mathlib

/-!
# Diffusion-limited growth of an MSi layer between M₂Si and Si

A stoichiometric layer of the metal silicide MSi grows by M₂Si + Si → 2 MSi. Temperature and pressure are uniform, both interfaces are in local equilibrium, flux cross terms are neglected, and the thickness starts at zero. The chemical potentials of M and Si each fall linearly across the layer by g = |ΔG_R|, the magnitude of the reaction Gibbs energy per two MSi units. Each transported atom makes two MSi units.

Here th is the thermal energy kT, and n is the number of MSi formula units per volume. DM and DS are kT times the constant mobilities of M and Si in MSi. X is the layer thickness, z the distance from the M₂Si/MSi interface, and m0 the chemical potential of M at that interface. tau is the time, and xs the thickness at time tau.
-/

open Real

namespace DiffusionLimitedGrowthOfAnMsi

/-- For the linear chemical potential m0 − g·z/X, the metal flux, given by −n·DM/th times the derivative of the potential with respect to z, equals n·DM·g/(th·X), independent of z. -/
theorem metal_flux_from_linear_chemical_potential (m0 g th n DM X z : ℝ) (hg : 0 < g) (hth : 0 < th) (hn : 0 < n) (hDM : 0 < DM)
    (hX : 0 < X) (hz : 0 < z) :
    (-(n * DM / th)) * deriv (fun z ↦ m0 - g * z / X) z = n * DM * g / (th * X) := by
  have hder : HasDerivAt (fun z ↦ m0 - g * z / X) _ z :=
    (((hasDerivAt_id' _).const_mul g).div_const X).const_sub m0
  rw [hder.deriv]
  ring

/-- If the thickness follows the parabolic law xs = √(4·g·(DM + DS)·tau/th), its derivative with respect to time at any tau > 0 equals 2·g·(DM + DS)/(th·xs). -/
theorem growth_rate_of_parabolic_thickness_law (g th DM DS tau xs : ℝ) (hg : 0 < g) (hth : 0 < th) (hDM : 0 < DM) (hDS : 0 < DS)
    (htau : 0 < tau) (exs : xs = √(4 * g * (DM + DS) * tau / th)) :
    deriv (fun tau ↦ √(4 * g * (DM + DS) * tau / th)) tau = 2 * g * (DM + DS) / (th * xs) := by
  subst exs
  have hder : HasDerivAt (fun tau ↦ √(4 * g * (DM + DS) * tau / th)) _ tau :=
    (((hasDerivAt_id' _).const_mul (4 * g * (DM + DS))).div_const th).sqrt (by positivity)
  rw [hder.deriv]
  ring

end DiffusionLimitedGrowthOfAnMsi
